# Uniqueness of the non-redundant factor of an orbital rotation below a quarter turn

A self-consistent field program that accumulates orbital rotations over several iterations may split the total rotation into two factors. One is the exponential of an anti-Hermitian generator that couples only occupied with virtual orbitals, and is kept. The other acts first, and only mixes occupied orbitals among themselves and virtual orbitals among themselves. It leaves the starting determinant unchanged up to a phase, and is discarded. Whichever such split is used, the kept factor produces the same determinant up to a phase. The factors themselves also agree between any two routines that carry out the split, provided that each returns an occupied–virtual factor that turns no direction by a quarter turn or more.

## The two kinds of rotation

Let $P$ be the projector on the occupied orbitals, written as a matrix in a finite orthonormal orbital basis, and let $s = 2P - 1$. This $s$ is a reflection, $+1$ on occupied and $-1$ on virtual orbitals; it is neither an overlap matrix nor a sine. The adjoint is written $^H$.

A redundant rotation $W$ is a unitary matrix with $WP = PW$. A non-redundant rotation $V$ is a unitary matrix with $sVs = V^H$ for which $V + V^H$ is positive definite. The second condition holds whenever the generator is purely occupied–virtual: if $V = e^{\kappa}$ with $\kappa^H = -\kappa$ and only occupied–virtual blocks in $\kappa$, then $s\kappa s = -\kappa$, and so $sVs = e^{-\kappa} = V^H$. The third condition limits the angles. The eigenvalues of $V$ are phases $e^{i\theta}$ with $-\pi < \theta \le \pi$, those of $V + V^H$ are $2\cos\theta$, and positivity means $|\theta| < \pi/2$ for each phase. Many texts call $e^{\kappa}$ non-redundant without this limit; here it is part of the definition.

The claim is that $V_1W_1 = V_2W_2$ implies $V_1 = V_2$ and $W_1 = W_2$.

## Recovering the factors from the product

**The product fixes $V^2$.** From $P^2 = P$ follows $s^2 = 4P^2 - 4P + 1 = 1$. Since $W$ commutes with $P$, it commutes with $s$. Multiplying $sVs = V^H$ by $s$ on both sides gives $sV^Hs = V$. For $U = VW$,

$$U s U^H s = V W s W^H V^H s = V s\,(W W^H)\,V^H s = V\,(s V^H s) = V^2 .$$

Equal products therefore give $V_1^2 = V_2^2$.

**From equal squares to a linear equation.** Write $A = V_1$, $B = V_2$ and $D = A - B$. Then

$$AD + DB = A^2 - AB + AB - B^2 = 0 .$$

Moreover $A^HB = A^HB^2B^H = A^HA^2B^H = AB^H$, so

$$A^HD + DB^H = 1 - A^HB + AB^H - 1 = 0 .$$

The sum of the two relations is $HD + DK = 0$, where $H = A + A^H$ and $K = B + B^H$ are positive definite. On the line $H$ is this matrix; as a superscript it still means the adjoint.

**The linear equation forces $D = 0$.** Multiply by $D^H$ from the left and take the trace:

$$\operatorname{tr}(D^HHD) + \operatorname{tr}(DKD^H) = 0 .$$

With $d_j$ the columns of $D$, the first term is $\sum_j d_j^H H d_j \ge 0$. The second is nonnegative for the same reason, with the columns of $D^H$. Both terms vanish, hence every $d_j^HHd_j$ vanishes, and since $H$ is positive definite every $d_j$ is zero. Thus $V_1 = V_2$.

**The redundant factor.** Cancelling $V_1$ gives $W_1 = V_1^HV_1W_1 = V_1^HV_1W_2 = W_2$.

**Equal projectors.** Suppose only that $V_1PV_1^H = V_2PV_2^H$. The matrix $W = V_1^HV_2$ is unitary, and

$$WP = V_1^H(V_2PV_2^H)V_2 = V_1^H(V_1PV_1^H)V_2 = PW .$$

It is therefore redundant, and $V_1W = V_2\cdot 1$ gives $V_1 = V_2$. For a single determinant in a finite basis, the rotated one-particle density matrix thus determines the non-redundant rotation, as long as its angles stay below a quarter turn.

## Two orbitals with numbers, and a space without virtuals

Take one occupied and one virtual orbital, so that $s = \operatorname{diag}(1,-1)$, and let

$$V = \begin{pmatrix}0.8 & -0.6\\ 0.6 & 0.8\end{pmatrix},\quad W = \begin{pmatrix} i & 0\\ 0 & 1\end{pmatrix},\quad U = VW = \begin{pmatrix}0.8i & -0.6\\ 0.6i & 0.8\end{pmatrix}.$$

From $U$ alone one finds

$$UsU^Hs = \begin{pmatrix}0.28 & -0.96\\ 0.96 & 0.28\end{pmatrix}.$$

A plane rotation with cosine $c$ and sine $d$ has this square if $c^2 - d^2 = 0.28$ and $2cd = 0.96$. The solutions are $(c,d) = \pm(0.8, 0.6)$, and $c > 0$ selects $V$. Then $V^HU = \operatorname{diag}(i,1)$ returns $W$.

If there are no virtual orbitals, $P = 1$ and $s = 1$. The condition $sVs = V^H$ makes $V$ Hermitian as well as unitary, so its eigenvalues are $\pm1$, and positivity leaves $V = 1$. Every rotation is then entirely redundant.

## Definitions in Lean

```lean
import Mathlib

open Matrix
open scoped ComplexOrder

namespace RedundantRotations

variable {n : Type*} [Fintype n] [DecidableEq n]
```

The finite type `n` labels the orbitals, and matrices have complex entries. With `ComplexOrder`, a complex number counts as nonnegative when it is real and nonnegative; this is how a quadratic form with complex values can be called positive.

```lean
/-- The reflection `s = 2P - 1` built from the occupied projector `P`. -/
def reflection (P : Matrix n n ℂ) : Matrix n n ℂ := 2 * P - 1
```

In `reflection`, the symbol `1` is the identity matrix.

```lean
/-- A redundant rotation: a unitary that commutes with the projector `P`. -/
structure IsRedundant (P W : Matrix n n ℂ) : Prop where
  unitary : Wᴴ * W = 1
  comm : W * P = P * W

/-- A non-redundant rotation: a unitary that the reflection `s = 2P - 1` turns into its
inverse, and whose Hermitian part is positive definite. -/
structure IsNonredundant (P V : Matrix n n ℂ) : Prop where
  unitary : Vᴴ * V = 1
  inverts : reflection P * V * reflection P = Vᴴ
  pos : (V + Vᴴ).PosDef
```

These two structures are the definitions given above. The fields `unitary` state $W^HW = 1$ and $V^HV = 1$; for square matrices the products in the other order follow. Neither structure requires $P$ to be a projector. The theorems add `P * P = P` where they need it, and they never ask for $P$ to be Hermitian. The orthogonal projector of an SCF calculation is included as a special case.

## The square of the non-redundant factor

```lean
/-- For an idempotent `P` the reflection `2P - 1` squares to the identity. -/
theorem reflection_mul_self {P : Matrix n n ℂ} (hP : P * P = P) :
    reflection P * reflection P = 1 := by
  unfold reflection
  calc (2 * P - 1) * (2 * P - 1) = 4 * (P * P) - 4 * P + 1 := by noncomm_ring
    _ = 1 := by rw [hP, sub_self, zero_add]
```

The expansion of $(2P-1)^2$ is left to `noncomm_ring`, which respects the order of factors; idempotency then removes the remaining terms.

```lean
/-- For an idempotent `P`, the product `U = VW` of a non-redundant and a redundant rotation
determines the square of the non-redundant factor: `U s Uᴴ s = V²`. -/
theorem product_determines_square {P V W : Matrix n n ℂ} (hP : P * P = P)
    (hV : IsNonredundant P V) (hW : IsRedundant P W) :
    V * W * reflection P * (V * W)ᴴ * reflection P = V * V := by
  have hs := reflection_mul_self hP
  have hWW : W * Wᴴ = 1 := mul_eq_one_comm.mp hW.unitary
  have hWs : W * reflection P = reflection P * W := by
    unfold reflection
    rw [mul_sub, sub_mul, mul_one, one_mul, two_mul, mul_add, add_mul, hW.comm]
  have hVs : reflection P * Vᴴ * reflection P = V := by
    rw [← hV.inverts]
    calc reflection P * (reflection P * V * reflection P) * reflection P
        = (reflection P * reflection P) * V * (reflection P * reflection P) := by
          simp only [Matrix.mul_assoc]
      _ = V := by rw [hs, Matrix.one_mul, Matrix.mul_one]
  -- the redundant factor drops out because it commutes with the reflection
  calc V * W * reflection P * (V * W)ᴴ * reflection P
      = V * (W * reflection P) * Wᴴ * Vᴴ * reflection P := by
        rw [conjTranspose_mul]; simp only [Matrix.mul_assoc]
    _ = V * reflection P * (W * Wᴴ) * Vᴴ * reflection P := by
        rw [hWs]; simp only [Matrix.mul_assoc]
    _ = V * (reflection P * Vᴴ * reflection P) := by
        rw [hWW, Matrix.mul_one]; simp only [Matrix.mul_assoc]
    _ = V * V := by rw [hVs]
```

The auxiliary facts `hWs` and `hVs` are $Ws = sW$ and $sV^Hs = V$. The final `calc` chain is the displayed computation of $UsU^Hs$, with the brackets moved by `Matrix.mul_assoc`.

## Positive definiteness and the square root

```lean
omit [DecidableEq n] in
/-- If `H` and `K` are positive definite, the equation `HD + DK = 0` has only the
solution `D = 0`. -/
theorem eq_zero_of_sylvester {H K D : Matrix n n ℂ} (hH : H.PosDef) (hK : K.PosDef)
    (h : H * D + D * K = 0) : D = 0 := by
  -- the trace of `Dᴴ M D` is the sum of the quadratic forms of `M` on the columns of `D`
  have form (M E : Matrix n n ℂ) : (Eᴴ * (M * E)).trace
      = ∑ j, star (fun i => E i j) ⬝ᵥ (M *ᵥ fun i => E i j) := rfl
  have nonneg {M : Matrix n n ℂ} (hM : M.PosDef) (E : Matrix n n ℂ) :
      0 ≤ (Eᴴ * (M * E)).trace := by
    rw [form]
    exact Finset.sum_nonneg fun j _ => hM.posSemidef.dotProduct_mulVec_nonneg _
  have hsum : (Dᴴ * (H * D)).trace + (Dᴴᴴ * (K * Dᴴ)).trace = 0 := by
    rw [conjTranspose_conjTranspose, ← Matrix.mul_assoc D K, Matrix.trace_mul_comm (D * K) Dᴴ,
      ← Matrix.trace_add, ← Matrix.mul_add, h, Matrix.mul_zero, Matrix.trace_zero]
  have h0 := ((add_eq_zero_iff_of_nonneg (nonneg hH D) (nonneg hK Dᴴ)).1 hsum).1
  rw [form, Finset.sum_eq_zero_iff_of_nonneg
    (fun j _ => hH.posSemidef.dotProduct_mulVec_nonneg _)] at h0
  have col (j : n) : (fun i => D i j) = 0 := by
    by_contra hne
    exact (hH.dotProduct_mulVec_pos hne).ne' (h0 j (Finset.mem_univ j))
  ext i j
  exact congrFun (col j) i
```

Here `form` writes the trace as a sum of quadratic forms over columns, and `nonneg` gives its sign. The identity `hsum` is the trace equation; its second term appears as `Dᴴᴴ * (K * Dᴴ)` so that `nonneg` applies to it directly with $D^H$ in the role of $D$. Two nonnegative numbers with sum zero both vanish, and `col` concludes that each column is zero, since a nonzero one would make the form of $H$ strictly positive.

```lean
/-- Two unitaries with equal squares and positive definite Hermitian parts are equal. -/
theorem unitary_sqrt_unique {A B : Matrix n n ℂ} (hA : Aᴴ * A = 1) (hB : Bᴴ * B = 1)
    (pA : (A + Aᴴ).PosDef) (pB : (B + Bᴴ).PosDef) (h : A * A = B * B) : A = B := by
  have hB' : B * Bᴴ = 1 := mul_eq_one_comm.mp hB
  have h1 : A * (A - B) + (A - B) * B = 0 := by
    calc A * (A - B) + (A - B) * B = A * A - B * B := by noncomm_ring
      _ = 0 := by rw [h, sub_self]
  have h3 : Aᴴ * B = A * Bᴴ := by
    calc Aᴴ * B = Aᴴ * (B * B) * Bᴴ := by
          rw [Matrix.mul_assoc, Matrix.mul_assoc, hB', Matrix.mul_one]
      _ = (Aᴴ * A) * A * Bᴴ := by rw [← h]; simp only [Matrix.mul_assoc]
      _ = A * Bᴴ := by rw [hA, Matrix.one_mul]
  have h2 : Aᴴ * (A - B) + (A - B) * Bᴴ = 0 := by
    rw [mul_sub, sub_mul, hA, hB', h3]; abel
  -- the sum of both relations contains only the Hermitian parts
  refine sub_eq_zero.mp (eq_zero_of_sylvester pA pB ?_)
  calc (A + Aᴴ) * (A - B) + (A - B) * (B + Bᴴ)
      = (A * (A - B) + (A - B) * B) + (Aᴴ * (A - B) + (A - B) * Bᴴ) := by
        rw [add_mul, mul_add]; abel
    _ = 0 := by rw [h1, h2, add_zero]
```

The relations `h1` and `h2` are $AD + DB = 0$ and $A^HD + DB^H = 0$, and `h3` is the identity $A^HB = AB^H$. Their sum is handed to the previous theorem. No reflection enters here: the statement concerns any two unitary matrices with equal squares and positive definite Hermitian parts.

## Uniqueness of the factors and of the rotation behind a projector

```lean
/-- For an idempotent `P`, an orbital rotation splits in at most one way into a non-redundant
rotation times a redundant one. -/
theorem factorization_unique {P V₁ V₂ W₁ W₂ : Matrix n n ℂ} (hP : P * P = P)
    (hV₁ : IsNonredundant P V₁) (hV₂ : IsNonredundant P V₂)
    (hW₁ : IsRedundant P W₁) (hW₂ : IsRedundant P W₂) (h : V₁ * W₁ = V₂ * W₂) :
    V₁ = V₂ ∧ W₁ = W₂ := by
  have hsq : V₁ * V₁ = V₂ * V₂ := by
    rw [← product_determines_square hP hV₁ hW₁, h, product_determines_square hP hV₂ hW₂]
  have hV := unitary_sqrt_unique hV₁.unitary hV₂.unitary hV₁.pos hV₂.pos hsq
  refine ⟨hV, ?_⟩
  rw [← hV] at h
  calc W₁ = V₁ᴴ * (V₁ * W₁) := by rw [← Matrix.mul_assoc, hV₁.unitary, Matrix.one_mul]
    _ = W₂ := by rw [h, ← Matrix.mul_assoc, hV₁.unitary, Matrix.one_mul]
```

The hypotheses say that $P$ is idempotent, that both pairs are of the required kinds and that the products agree. The conclusion is equality of both factors. The proof evaluates $UsU^Hs$ in two ways to get `hsq`, takes the unique square root, and cancels $V_1$.

The theorem says that there is at most one factorisation; it does not produce one. To apply it to a rotation from an actual calculation, one must still establish that the computed factors meet these conditions, in particular that the occupied–virtual angles lie below $\pi/2$.

```lean
/-- For an idempotent `P`, two non-redundant rotations that carry `P` to the same rotated
projector `V P Vᴴ` are equal. -/
theorem rotation_unique_of_projector {P V₁ V₂ : Matrix n n ℂ} (hP : P * P = P)
    (hV₁ : IsNonredundant P V₁) (hV₂ : IsNonredundant P V₂)
    (h : V₁ * P * V₁ᴴ = V₂ * P * V₂ᴴ) : V₁ = V₂ := by
  have h1 : V₁ * V₁ᴴ = 1 := mul_eq_one_comm.mp hV₁.unitary
  -- the relative rotation `V₁ᴴ V₂` is redundant
  have hW : IsRedundant P (V₁ᴴ * V₂) := by
    constructor
    · calc (V₁ᴴ * V₂)ᴴ * (V₁ᴴ * V₂) = V₂ᴴ * (V₁ * V₁ᴴ) * V₂ := by
            rw [conjTranspose_mul, conjTranspose_conjTranspose]
            simp only [Matrix.mul_assoc]
        _ = 1 := by rw [h1, Matrix.mul_one, hV₂.unitary]
    · calc V₁ᴴ * V₂ * P = V₁ᴴ * (V₂ * P * V₂ᴴ) * V₂ := by
            simp only [Matrix.mul_assoc, hV₂.unitary, Matrix.mul_one]
        _ = (V₁ᴴ * V₁) * P * V₁ᴴ * V₂ := by rw [← h]; simp only [Matrix.mul_assoc]
        _ = P * (V₁ᴴ * V₂) := by rw [hV₁.unitary, Matrix.one_mul, Matrix.mul_assoc]
  have hone : IsRedundant P (1 : Matrix n n ℂ) := ⟨by simp, by simp⟩
  refine (factorization_unique hP hV₁ hV₂ hW hone ?_).1
  rw [← Matrix.mul_assoc, h1, Matrix.one_mul, Matrix.mul_one]
```

The two bullets under `hW` show that $V_1^HV_2$ is unitary and commutes with $P$. The identity matrix, redundant by `hone`, serves as the second redundant factor.

## Plane rotations and the quarter turn

```lean
/-- The projector on the first of two orbitals. -/
def firstOrbital : Matrix (Fin 2) (Fin 2) ℂ := !![1, 0; 0, 0]

/-- The real matrix with rows `(c, -d)` and `(d, c)`, which mixes two orbitals. -/
def planeRotation (c d : ℝ) : Matrix (Fin 2) (Fin 2) ℂ := !![(c : ℂ), -(d : ℂ); (d : ℂ), (c : ℂ)]
```

The letters `c` and `d` stand for the cosine and sine of the angle. The first column, $(c,d)$, is the rotated occupied orbital.

```lean
/-- If `c² + d² = 1`, the plane rotation is unitary, is inverted by the reflection, and the
sum of it and its adjoint is `2c` times the identity. -/
theorem planeRotation_relations {c d : ℝ} (h : c ^ 2 + d ^ 2 = 1) :
    (planeRotation c d)ᴴ * planeRotation c d = 1 ∧
    reflection firstOrbital * planeRotation c d * reflection firstOrbital
      = (planeRotation c d)ᴴ ∧
    planeRotation c d + (planeRotation c d)ᴴ = diagonal fun _ => ((2 * c : ℝ) : ℂ) := by
  have hc : (c : ℂ) ^ 2 + (d : ℂ) ^ 2 = 1 := by exact_mod_cast h
  have hs : reflection firstOrbital = !![1, 0; 0, -1] := by
    unfold reflection firstOrbital
    rw [two_mul]
    ext i j
    fin_cases i <;> fin_cases j <;> norm_num
  refine ⟨?_, ?_, ?_⟩
  · ext i j
    fin_cases i <;> fin_cases j <;>
      simp [planeRotation, Matrix.mul_apply, Fin.sum_univ_succ]
    all_goals first | linear_combination hc | ring
  · rw [hs]
    ext i j
    fin_cases i <;> fin_cases j <;>
      simp [planeRotation, Matrix.mul_apply, Fin.sum_univ_succ]
  · ext i j
    fin_cases i <;> fin_cases j <;> simp [planeRotation] <;> ring
```

The three relations are checked entry by entry, with $c^2 + d^2 = 1$ used for unitarity. The last one shows that the Hermitian part is governed by the cosine alone.

```lean
/-- A plane rotation with `c² + d² = 1` and `c > 0` is non-redundant for the projector on the
first orbital. -/
theorem planeRotation_witness {c d : ℝ} (h : c ^ 2 + d ^ 2 = 1) (hc : 0 < c) :
    IsNonredundant firstOrbital (planeRotation c d) := by
  obtain ⟨h1, h2, h3⟩ := planeRotation_relations h
  refine ⟨h1, h2, ?_⟩
  rw [h3]
  refine Matrix.PosDef.diagonal fun _ => ?_
  have h2c : 0 < 2 * c := by positivity
  exact_mod_cast h2c
```

Every plane rotation with positive cosine is therefore non-redundant, including the numerical example with $c = 0.8$ and $d = 0.6$.

```lean
/-- With a merely positive semidefinite Hermitian part uniqueness fails: the two opposite
quarter turns differ, yet they agree after multiplication by the redundant rotations
`1` and `-1`. -/
theorem quarter_turn_not_unique :
    (∀ d : ℝ, d = 1 ∨ d = -1 →
      (planeRotation 0 d)ᴴ * planeRotation 0 d = 1 ∧
      reflection firstOrbital * planeRotation 0 d * reflection firstOrbital
        = (planeRotation 0 d)ᴴ ∧
      (planeRotation 0 d + (planeRotation 0 d)ᴴ).PosSemidef) ∧
    IsRedundant firstOrbital 1 ∧ IsRedundant firstOrbital (-1) ∧
    planeRotation 0 1 * 1 = planeRotation 0 (-1) * (-1) ∧
    planeRotation 0 1 ≠ planeRotation 0 (-1) := by
  refine ⟨?_, ⟨by simp, by simp⟩, ⟨by simp, by simp⟩, ?_, ?_⟩
  · intro d hd
    have h : (0 : ℝ) ^ 2 + d ^ 2 = 1 := by rcases hd with rfl | rfl <;> norm_num
    obtain ⟨h1, h2, h3⟩ := planeRotation_relations h
    refine ⟨h1, h2, ?_⟩
    have h0 : planeRotation 0 d + (planeRotation 0 d)ᴴ = 0 := by
      rw [h3]; ext i j; simp [Matrix.diagonal_apply]
    rw [h0]
    exact Matrix.PosSemidef.zero
  · rw [mul_one, mul_neg, mul_one]
    ext i j
    fin_cases i <;> fin_cases j <;> simp [planeRotation]
  · intro h
    have h10 := congrFun (congrFun h 1) 0
    norm_num [planeRotation] at h10

end RedundantRotations
```

At $c = 0$ the sum $V + V^H$ is zero, which is positive semidefinite but not definite. The turns by $+90^\circ$ and $-90^\circ$ both exchange the occupied and the virtual orbital, and they differ by the redundant factor $-1$. A positive semidefinite Hermitian part is thus too weak a condition for uniqueness. The proof obtains the relations from `planeRotation_relations` and tells the two turns apart by their lower left entries, $1$ and $-1$.

```lean
#print axioms RedundantRotations.rotation_unique_of_projector
-- 'RedundantRotations.rotation_unique_of_projector' depends on axioms: [propext, Classical.choice, Quot.sound]
#print axioms RedundantRotations.quarter_turn_not_unique
-- 'RedundantRotations.quarter_turn_not_unique' depends on axioms: [propext, Classical.choice, Quot.sound]
```
